import Mathlib

/-!
# Growth of two cobalt silicide layers

Layers of Co₂Si and CoSi grow between Co and Si, with thicknesses p√tau and q√tau; tau is the time in units of a fixed t₀. Co crosses Co₂Si with flux K₁/(p√tau), Si crosses CoSi with flux K₂/(q√tau), both per t₀. Where the layers meet, Co + CoSi → Co₂Si and Si + Co₂Si → 2 CoSi. The formula units per volume are u in Co₂Si and v in CoSi; K₁ = p(2up + vq)/2 and K₂ = q(up + vq)/2.

Two theorems use letters differently. In `deriv_transport_ratio`, z is the thickness ratio Co₂Si to CoSi, and v the same ratio of formula units per volume. In `deriv_thickness_bound`, z is K₁/K₂, p and v are the formula units per volume of Co₂Si and CoSi, and u is the initial number of formula units per area in both layers together; Co₂Si thinner than zu/(v + zp) must grow.
-/

open Real

namespace GrowthOfTwoCobaltSilicideLayers

/-- For the square-root growth of both layers, the formula units of Co₂Si per area increase at a rate equal to the Co flux minus the Si flux. -/
theorem co2si_growth_rate_eq_flux_difference (p q u v tau : ℝ) (hp : 0 < p) (hq : 0 < q) (hu : 0 < u) (hv : 0 < v) (htau : 0 < tau) :
    deriv (fun tau ↦ u * p * √tau) tau = p * (2 * u * p + v * q) / 2 / (p * √tau) - q * (u * p + v * q) / 2 / (q * √tau) := by
  have hder : HasDerivAt (fun tau ↦ u * p * √tau) _ tau :=
    ((hasDerivAt_id' _).sqrt (by positivity)).const_mul (u * p)
  rw [hder.deriv]
  field_simp
  ring

/-- For the square-root growth of both layers, the formula units of CoSi per area increase at a rate equal to twice the Si flux minus the Co flux. -/
theorem cosi_growth_rate_eq_twice_si_flux_sub_co_flux (p q u v tau : ℝ) (hp : 0 < p) (hq : 0 < q) (hu : 0 < u) (hv : 0 < v) (htau : 0 < tau) :
    deriv (fun tau ↦ v * q * √tau) tau = 2 * (q * (u * p + v * q) / 2) / (q * √tau) - p * (2 * u * p + v * q) / 2 / (p * √tau) := by
  have hder : HasDerivAt (fun tau ↦ v * q * √tau) _ tau :=
    ((hasDerivAt_id' _).sqrt (by positivity)).const_mul (v * q)
  rw [hder.deriv]
  field_simp
  ring

/-- The squared derivatives of K₁ with respect to the growth coefficients p and q add up to ((4up + vq)² + (vp)²)/4. -/
theorem sum_sq_derivs_co_transport_constant (p q u v : ℝ) (hp : 0 < p) (hq : 0 < q) (hu : 0 < u) (hv : 0 < v) :
    (deriv (fun p ↦ p * (2 * u * p + v * q) / 2) p) ^ 2 + (deriv (fun q ↦ p * (2 * u * p + v * q) / 2) q) ^ 2 = ((4 * u * p + v * q) ^ 2 + (v * p) ^ 2) / 4 := by
  have hder1 : HasDerivAt (fun p ↦ p * (2 * u * p + v * q) / 2) _ p :=
    ((hasDerivAt_id' _).fun_mul (((hasDerivAt_id' _).const_mul (2 * u)).add_const (v * q))).div_const 2
  have hder2 : HasDerivAt (fun q ↦ p * (2 * u * p + v * q) / 2) _ q :=
    ((((hasDerivAt_id' _).const_mul v).const_add (2 * u * p)).const_mul p).div_const 2
  rw [hder1.deriv, hder2.deriv]
  ring

/-- The squared derivatives of K₂ with respect to the growth coefficients p and q add up to ((uq)² + (up + 2vq)²)/4. -/
theorem sum_sq_derivs_si_transport_constant (p q u v : ℝ) (hp : 0 < p) (hq : 0 < q) (hu : 0 < u) (hv : 0 < v) :
    (deriv (fun p ↦ q * (u * p + v * q) / 2) p) ^ 2 + (deriv (fun q ↦ q * (u * p + v * q) / 2) q) ^ 2 = ((u * q) ^ 2 + (u * p + 2 * v * q) ^ 2) / 4 := by
  have hder1 : HasDerivAt (fun p ↦ q * (u * p + v * q) / 2) _ p :=
    ((((hasDerivAt_id' _).const_mul u).add_const (v * q)).const_mul q).div_const 2
  have hder2 : HasDerivAt (fun q ↦ q * (u * p + v * q) / 2) _ q :=
    ((hasDerivAt_id' _).fun_mul (((hasDerivAt_id' _).const_mul v).const_add (u * p))).div_const 2
  rw [hder1.deriv, hder2.deriv]
  ring

/-- The ratio K₁/K₂, written as z(1 + 2vz)/(1 + vz), has the derivative (1 + 4vz + 2v²z²)/(1 + vz)² with respect to the thickness ratio z. -/
theorem deriv_transport_ratio (v z : ℝ) (hv : 0 < v) (hz : 0 < z) :
    deriv (fun z ↦ z * (1 + 2 * v * z) / (1 + v * z)) z = (1 + 4 * v * z + 2 * v ^ 2 * z ^ 2) / (1 + v * z) ^ 2 := by
  have hder : HasDerivAt (fun z ↦ z * (1 + 2 * v * z) / (1 + v * z)) _ z :=
    ((hasDerivAt_id' _).fun_mul (((hasDerivAt_id' _).const_mul (2 * v)).const_add 1)).fun_div (((hasDerivAt_id' _).const_mul v).const_add 1) (by positivity)
  rw [hder.deriv]
  ring

/-- The squared derivatives of the thickness ratio p/q with respect to p and q add up to (1 + (p/q)²)/q². -/
theorem sum_sq_derivs_thickness_ratio (p q : ℝ) (hp : 0 < p) (hq : 0 < q) :
    (deriv (fun p ↦ p / q) p) ^ 2 + (deriv (fun q ↦ p / q) q) ^ 2 = (1 + (p / q) ^ 2) / q ^ 2 := by
  have hder1 : HasDerivAt (fun p ↦ p / q) _ p :=
    (hasDerivAt_id' _).div_const q
  have hder2 : HasDerivAt (fun q ↦ p / q) _ q :=
    (hasDerivAt_const _ p).fun_div (hasDerivAt_id' _) (by positivity)
  rw [hder1.deriv, hder2.deriv]
  ring

/-- The thickness zu/(v + zp), below which Co₂Si must grow, has the derivative vu/(v + zp)² with respect to the ratio z = K₁/K₂. -/
theorem deriv_thickness_bound (p u v z : ℝ) (hp : 0 < p) (hu : 0 < u) (hv : 0 < v) (hz : 0 < z) :
    deriv (fun z ↦ z * u / (v + z * p)) z = v * u / (v + z * p) ^ 2 := by
  have hder : HasDerivAt (fun z ↦ z * u / (v + z * p)) _ z :=
    ((hasDerivAt_id' _).mul_const u).fun_div (((hasDerivAt_id' _).mul_const p).const_add v) (by positivity)
  rw [hder.deriv]
  ring

end GrowthOfTwoCobaltSilicideLayers
